import Mathlib

/-!
# Product of two Gaussians: the common centre and the harmonic decomposition of x²

The product of two Cartesian Gaussians with centres A and B and positive exponents aa and bb is treated as a charge density. Its multipole moments are taken about the exponent-weighted mean P = (aa·A + bb·B)/(aa + bb). Two algebraic steps of that calculation follow.

In the first theorem, x, XA and XB are the coordinates, along one Cartesian axis, of an arbitrary point, of A and of B. In the second, x, y and z are the components of the displacement from P, and s² = x² + y² + z². For two pₓ Gaussians centred on the z axis, the polynomial prefactor of the product is x². The real solid harmonics of rank 2 that occur, in Racah's normalisation, are H₂₀ = z² − (x² + y²)/2 and H₂₂c = (√3/2)(x² − y²).
-/

open Real

namespace ProductOfTwoGaussiansTheCommon

/-- Along one axis, the sum of the quadratic forms of two Gaussians with positive exponents aa and bb equals a single quadratic form with exponent aa + bb, centred at the exponent-weighted mean of XA and XB, plus the constant aa·bb·(XA − XB)²/(aa + bb). -/
theorem gaussian_exponents_combine_about_weighted_centre (x XA XB aa bb : ℝ) (haa : 0 < aa) (hbb : 0 < bb) :
    aa * (x - XA) ^ 2 + bb * (x - XB) ^ 2 = (aa + bb) * (x - (aa * XA + bb * XB) / (aa + bb)) ^ 2 + aa * bb * (XA - XB) ^ 2 / (aa + bb) := by
  field_simp
  ring

/-- The prefactor x² of the pₓ–pₓ product is the sum of a spherical term and two solid harmonics of rank 2: x² = s²/3 − H₂₀/3 + H₂₂c/√3. -/
theorem x_squared_decomposes_into_ranks_zero_and_two (x y z : ℝ) :
    x ^ 2 = (x ^ 2 + y ^ 2 + z ^ 2) / 3 - (z ^ 2 - (x ^ 2 + y ^ 2) / 2) / 3 + √3 / 2 * (x ^ 2 - y ^ 2) / √3 := by
  field_simp
  ring

end ProductOfTwoGaussiansTheCommon
